import Mathlib

/-!
# Loss curve, slope curve and step response of a gate stack in inversion

A metal gate on an oxide and a p-type semiconductor is biased into inversion. Per unit area, the oxide capacitance Co is in series with a parallel pair: the depletion capacitance Cd and the conductance Gi that supplies electrons to the inversion layer. The signals are small, the three elements are positive constants, and the inversion layer is an ideal sheet.

The measured admittance at angular frequency ω is G + jωC, and x = ω(Co + Cd)/Gi. In units of Co²/(Co + Cd), the loss curve G/ω is x/(1 + x²) and the slope curve −ω dC/dω is 2x²/(1 + x²)².

For a small step of the gate voltage, t is the time since the step, and ps is the change in surface potential at time t divided by the height of the step.
-/

open Real

namespace LossCurveSlopeCurveAndStep

/-- For x > 0, the loss curve in units of Co²/(Co + Cd) lies below 1/2 by exactly (1 − x)²/(2(1 + x²)). -/
theorem half_sub_loss_curve_eq (x : ℝ) (hx : 0 < x) :
    1 / 2 - x / (1 + x ^ 2) = (1 - x) ^ 2 / (2 * (1 + x ^ 2)) := by
  field_simp
  ring

/-- For x > 0, the slope curve in units of Co²/(Co + Cd) lies below 1/2 by exactly (1 − x²)²/(2(1 + x²)²). -/
theorem half_sub_slope_curve_eq (x : ℝ) (hx : 0 < x) :
    1 / 2 - 2 * x ^ 2 / (1 + x ^ 2) ^ 2 = (1 - x ^ 2) ^ 2 / (2 * (1 + x ^ 2) ^ 2) := by
  field_simp
  ring

/-- If the surface potential per unit voltage step is Co/(Co + Cd) · exp(−t Gi/(Co + Cd)), then −(Co + Cd) times its time derivative equals Gi times its value ps at every time t > 0. -/
theorem exponential_surface_potential_satisfies_decay_equation (Co Cd Gi t ps : ℝ) (hCo : 0 < Co) (hCd : 0 < Cd) (hGi : 0 < Gi) (ht : 0 < t)
    (eps : ps = Co / (Co + Cd) * exp ((-t) * Gi / (Co + Cd))) :
    (-(Co + Cd)) * deriv (fun t ↦ Co / (Co + Cd) * exp ((-t) * Gi / (Co + Cd))) t = Gi * ps := by
  subst eps
  have hder : HasDerivAt (fun t ↦ Co / (Co + Cd) * exp ((-t) * Gi / (Co + Cd))) _ t :=
    (((hasDerivAt_id' _).fun_neg.mul_const Gi).div_const (Co + Cd)).exp.const_mul (Co / (Co + Cd))
  rw [hder.deriv]
  field_simp

end LossCurveSlopeCurveAndStep
